import Mathlib

/-!
# Pump-down of a chamber through a Roots pump with a bypass valve

A chamber of volume vv, initially at pressure q0, is evacuated through a Roots pump of displacement speed kk·sb into a backing pump of constant speed sb; kk is the speed ratio, tt is time, and ta = vv/sb. The gas is ideal and isothermal; lines have no resistance, and pumps and fore-line store no gas. While open, a bypass valve holds the fore-line pressure at p + dd, where p is the chamber pressure and dd the valve setting. The speed at the chamber is then sb·(1 + dd/p) and, without leakage, the valve returns the throughput kk·sb·p − sb·(p + dd). With the valve closed and no leakage, the speed is kk·sb. Back-leakage through the rotor clearances with constant conductance cc moves the closing pressure to dd·(sb + cc)/(kk·sb − sb) and the closed-valve speed to sb·(kk·sb + cc)/(sb + cc).
-/

open Real

namespace PumpDownOfAChamberThrough

/-- Without leakage, the throughput kk·sb·p − sb·(p + dd) returned through the valve is zero at the closing pressure p = dd/(kk − 1). -/
theorem valve_flow_vanishes_at_closing_pressure (dd sb kk : ℝ) (hdd : 0 < dd) (hsb : 0 < sb) (hkk : 0 < kk) (hne : kk - 1 ≠ 0) :
    kk * sb * (dd / (kk - 1)) - sb * (dd / (kk - 1) + dd) = 0 := by
  field_simp
  ring

/-- At the closing pressure p = dd/(kk − 1), the open-valve speed sb·(1 + dd/p) equals the displacement speed kk·sb of the Roots pump. -/
theorem open_and_closed_speeds_agree_at_closing_pressure (dd sb kk : ℝ) (hdd : 0 < dd) (hsb : 0 < sb) (hkk : 0 < kk) (hne : dd / (kk - 1) ≠ 0)
    (hne1 : kk - 1 ≠ 0) :
    sb * (1 + dd / (dd / (kk - 1))) = kk * sb := by
  field_simp
  ring

/-- The pressure p(tt) = (q0 + dd)·exp(−sb·tt/vv) − dd satisfies the chamber's gas balance with the valve open, vv·dp/dtt = −sb·(p + dd). -/
theorem open_stage_pressure_satisfies_gas_balance (dd sb vv tt q0 : ℝ) (hdd : 0 < dd) (hsb : 0 < sb) (hvv : 0 < vv) (htt : 0 < tt)
    (hq0 : 0 < q0) :
    vv * deriv (fun tt ↦ (q0 + dd) * exp ((-sb) * tt / vv) - dd) tt = (-sb) * ((q0 + dd) * exp ((-sb) * tt / vv) - dd + dd) := by
  have hder : HasDerivAt (fun tt ↦ (q0 + dd) * exp ((-sb) * tt / vv) - dd) _ tt :=
    ((((hasDerivAt_id' _).const_mul (-sb)).div_const vv).exp.const_mul (q0 + dd)).sub_const dd
  rw [hder.deriv]
  field_simp
  ring

/-- The expression ta·(1/(q0 + dd) − 1/dd + 1/(kk·dd)), which arises as the derivative of the leak-free total pump-down time with respect to the valve setting dd, equals −ta·(kk − 1)·(q0 − p_c)/(kk·dd·(q0 + dd)), where p_c = dd/(kk − 1) is the closing pressure. -/
theorem time_sensitivity_to_valve_setting_factored (dd q0 ta kk : ℝ) (hdd : 0 < dd) (hq0 : 0 < q0) (hta : 0 < ta) (hkk : 0 < kk)
    (hne : kk - 1 ≠ 0) :
    ta * (1 / (q0 + dd) - 1 / dd + 1 / (kk * dd)) = (-ta) * (kk - 1) * (q0 - dd / (kk - 1)) / (kk * dd * (q0 + dd)) := by
  field_simp
  ring

/-- With back-leakage of conductance cc, the open-valve speed sb·(1 + dd/p) at the closing pressure p = dd·(sb + cc)/(kk·sb − sb) equals the closed-valve speed sb·(kk·sb + cc)/(sb + cc). -/
theorem open_and_closed_speeds_agree_at_closing_pressure_with_leak (dd sb cc kk : ℝ) (hdd : 0 < dd) (hsb : 0 < sb) (hcc : 0 < cc) (hkk : 0 < kk)
    (hne : dd * (sb + cc) / (kk * sb - sb) ≠ 0) (hne1 : kk * sb - sb ≠ 0) :
    sb * (1 + dd / (dd * (sb + cc) / (kk * sb - sb))) = sb * (kk * sb + cc) / (sb + cc) := by
  field_simp
  ring

end PumpDownOfAChamberThrough
